import Mathlib

/-!
# Terminal charges and transcapacitance of a long-channel MOSFET

A long-channel n-MOSFET is described by the gradual-channel approximation, with drift transport, constant mobility, constant threshold voltage V_T, fixed body potential and a quasi-static channel. The gate, source and drain voltages are V_G, V_S and V_D, and V_DS = V_D − V_S. The symbols a = V_G − V_S − V_T and b = V_G − V_D − V_T are the gate overdrives at the source and drain ends of the channel, both positive below saturation. With C₀ the gate area times the oxide capacitance per area, qG, qD and qS are the gate, drain and source charges divided by C₀, qG up to a bias-independent constant. Capacitances are C_ij = −∂Q_i/∂V_j for i ≠ j, and cgd is C_gd/C₀, equal to ∂qG/∂b at fixed a. The transcapacitance is C_m = C_dg − C_gd. In its derivative, x is V_DS, so that b = a − x.
-/

open Real

namespace TerminalChargesAndTranscapacitanceOfA

/-- The gate, drain and source charges, given by their closed forms in the overdrives a and b, add up to zero. -/
theorem gate_drain_source_charges_sum_to_zero (a b qD qG qS : ℝ) (ha : 0 < a) (hb : 0 < b)
    (eqD : qD = (-2) * (2 * a ^ 3 + 4 * a ^ 2 * b + 6 * a * b ^ 2 + 3 * b ^ 3) / (15 * (a + b) ^ 2))
    (eqG : qG = 2 * (a ^ 2 + a * b + b ^ 2) / (3 * (a + b)))
    (eqS : qS = (-2) * (2 * b ^ 3 + 4 * b ^ 2 * a + 6 * b * a ^ 2 + 3 * a ^ 3) / (15 * (a + b) ^ 2)) :
    qG + qD + qS = 0 := by
  subst eqS eqG eqD
  field_simp
  ring

/-- Differentiating the gate charge qG with respect to b at fixed a gives the gate-drain capacitance cgd = 2b(2a + b)/(3(a + b)²). -/
theorem gate_drain_capacitance_from_gate_charge (a b cgd : ℝ) (ha : 0 < a) (hb : 0 < b)
    (ecgd : cgd = deriv (fun b ↦ 2 * (a ^ 2 + a * b + b ^ 2) / (3 * (a + b))) b) :
    cgd = 2 * b * (2 * a + b) / (3 * (a + b) ^ 2) := by
  subst ecgd
  have hder : HasDerivAt (fun b ↦ 2 * (a ^ 2 + a * b + b ^ 2) / (3 * (a + b))) _ b :=
    (((((hasDerivAt_id' _).const_mul a).const_add (a ^ 2)).fun_add ((hasDerivAt_id' _).fun_pow 2)).const_mul 2).fun_div (((hasDerivAt_id' _).const_add a).const_mul 3) (by positivity)
  rw [hder.deriv]
  field_simp
  ring

/-- At V_DS = 0, the derivative of C_m/C₀ with respect to V_DS at fixed a is 1/(6a), where C_m/C₀ is given by its closed form in a and b = a − V_DS. -/
theorem transcapacitance_slope_at_zero_drain_source_voltage (a : ℝ) (ha : 0 < a) (hne : 15 * (a + (a - 0)) ^ 3 ≠ 0) :
    deriv (fun x ↦ 4 * (a - (a - x)) * (a ^ 2 + 3 * a * (a - x) + (a - x) ^ 2) / (15 * (a + (a - x)) ^ 3)) 0 = 1 / (6 * a) := by
  have hder : HasDerivAt (fun x ↦ 4 * (a - (a - x)) * (a ^ 2 + 3 * a * (a - x) + (a - x) ^ 2) / (15 * (a + (a - x)) ^ 3)) _ 0 :=
    (((((hasDerivAt_id' _).const_sub a).const_sub a).const_mul 4).fun_mul (((((hasDerivAt_id' _).const_sub a).const_mul (3 * a)).const_add (a ^ 2)).fun_add (((hasDerivAt_id' _).const_sub a).fun_pow 2))).fun_div (((((hasDerivAt_id' _).const_sub a).const_add a).fun_pow 3).const_mul 15) (by positivity)
  rw [hder.deriv]
  grind

end TerminalChargesAndTranscapacitanceOfA
